import Mathlib

/-!
# Two-frequency capacitance of a leaky oxide layer

An oxide layer between metallic plates has capacitance c in parallel with differential leakage conductance g, and a resistance r is in series with both. The small-signal response is linear, and c and g do not depend on frequency. At angular frequency w, a meter reports the admittance as a parallel conductance gm and capacitance cm, with dissipation d = gm/(w·cm). The expressions for cm and gm in terms of the circuit elements are taken as given; den is their common denominator, (1 + r·g)² + (w·r·c)². For two measurements, w1 and w2 are the angular frequencies, r1 and r2 the series resistances at them, and sa and sb the corresponding values of cm·(1 + d²).
-/

open Real

namespace TwoFrequencyCapacitanceOfALeaky

/-- The dissipation d of the measured admittance is the sum of w·r·c, proportional to frequency, and g·(1 + r·g)/(w·c), inversely proportional to frequency. -/
theorem dissipation_eq_series_term_add_leakage_term (w r g c den cm gm d : ℝ) (hw : 0 < w) (hr : 0 < r) (hg : 0 < g) (hc : 0 < c)
    (eden : den = (1 + r * g) ^ 2 + (w * r * c) ^ 2) (ecm : cm = c / den)
    (egm : gm = (g * (1 + r * g) + r * w ^ 2 * c ^ 2) / den) (ed : d = gm / (w * cm)) :
    d = w * r * c + g * (1 + r * g) / (w * c) := by
  subst ed egm ecm eden
  field_simp
  ring

/-- The measured capacitance times 1 + d², multiplied by w², equals w²·c + g²/c, which does not contain the series resistance. -/
theorem corrected_capacitance_independent_of_series_resistance (w r g c den cm gm d : ℝ) (hw : 0 < w) (hr : 0 < r) (hg : 0 < g) (hc : 0 < c)
    (eden : den = (1 + r * g) ^ 2 + (w * r * c) ^ 2) (ecm : cm = c / den)
    (egm : gm = (g * (1 + r * g) + r * w ^ 2 * c ^ 2) / den) (ed : d = gm / (w * cm)) :
    w ^ 2 * cm * (1 + d ^ 2) = w ^ 2 * c + g ^ 2 / c := by
  subst ed egm ecm eden
  field_simp
  ring

/-- The readings at two different frequencies give the layer capacitance c as (w1²·sa − w2²·sb)/(w1² − w2²), even if the series resistance differs between them. -/
theorem layer_capacitance_from_two_frequencies (g c w1 w2 r1 r2 sa sb : ℝ) (hg : 0 < g) (hc : 0 < c) (hw1 : 0 < w1) (hw2 : 0 < w2)
    (hr1 : 0 < r1) (hr2 : 0 < r2) (hne : w1 ^ 2 - w2 ^ 2 ≠ 0)
    (esa : sa = c / ((1 + r1 * g) ^ 2 + (w1 * r1 * c) ^ 2) * (1 + ((g * (1 + r1 * g) + r1 * w1 ^ 2 * c ^ 2) / ((1 + r1 * g) ^ 2 + (w1 * r1 * c) ^ 2) / (w1 * (c / ((1 + r1 * g) ^ 2 + (w1 * r1 * c) ^ 2)))) ^ 2))
    (esb : sb = c / ((1 + r2 * g) ^ 2 + (w2 * r2 * c) ^ 2) * (1 + ((g * (1 + r2 * g) + r2 * w2 ^ 2 * c ^ 2) / ((1 + r2 * g) ^ 2 + (w2 * r2 * c) ^ 2) / (w2 * (c / ((1 + r2 * g) ^ 2 + (w2 * r2 * c) ^ 2)))) ^ 2)) :
    (w1 ^ 2 * sa - w2 ^ 2 * sb) / (w1 ^ 2 - w2 ^ 2) = c := by
  subst esb esa
  field_simp
  ring

end TwoFrequencyCapacitanceOfALeaky
